import Mathlib

/-!
# Line positions and combination differences in a vibration–rotation band of a diatomic molecule

An isolated diatomic molecule in a ¹Σ⁺ state has a band joining two vibrational levels. Energies are wavenumbers. As a premise, each level has rotational term values F(J) = B·J(J+1) − D·(J(J+1))², with higher powers omitted. Bu and Bl are the rotational constants of the upper and lower level, Du and Dl their centrifugal distortion constants, and n is the band origin. J is the rotational quantum number of a line's lower state, and x = J + 1/2. Fl is the lower level's term value at J. Writing Fu for the upper level's term values, Rs = n + Fu(J+1) − Fl is the line R(J), for J → J+1, and Ps = n + Fu(J−1) − Fl is the line P(J), for J → J−1. The theorems treat J, n and the four constants as positive real numbers.
-/

open Real

namespace LinePositionsAndCombinationDifferencesIn

/-- The polynomial n + (Bu + Bl)m + (Bu − Bl − Du + Dl)m² − 2(Du + Dl)m³ − (Du − Dl)m⁴, evaluated at m = J + 1, equals the wavenumber of the line R(J). -/
theorem r_branch_line_eq_quartic_in_index (J Bu Bl Du Dl n Fl Rs : ℝ) (hJ : 0 < J) (hBu : 0 < Bu) (hBl : 0 < Bl) (hDu : 0 < Du)
    (hDl : 0 < Dl) (hn : 0 < n) (eFl : Fl = Bl * J * (J + 1) - Dl * (J * (J + 1)) ^ 2)
    (eRs : Rs = n + (Bu * (J + 1) * (J + 1 + 1) - Du * ((J + 1) * (J + 1 + 1)) ^ 2) - Fl) :
    n + (Bu + Bl) * (J + 1) + (Bu - Bl - Du + Dl) * (J + 1) ^ 2 - 2 * (Du + Dl) * (J + 1) ^ 3 - (Du - Dl) * (J + 1) ^ 4 = Rs := by
  subst eRs eFl
  ring

/-- The polynomial n + (Bu + Bl)m + (Bu − Bl − Du + Dl)m² − 2(Du + Dl)m³ − (Du − Dl)m⁴, evaluated at m = −J, equals the wavenumber of the line P(J). -/
theorem p_branch_line_eq_quartic_in_index (J Bu Bl Du Dl n Fl Ps : ℝ) (hJ : 0 < J) (hBu : 0 < Bu) (hBl : 0 < Bl) (hDu : 0 < Du)
    (hDl : 0 < Dl) (hn : 0 < n) (eFl : Fl = Bl * J * (J + 1) - Dl * (J * (J + 1)) ^ 2)
    (ePs : Ps = n + (Bu * (J - 1) * (J - 1 + 1) - Du * ((J - 1) * (J - 1 + 1)) ^ 2) - Fl) :
    n + (Bu + Bl) * (-J) + (Bu - Bl - Du + Dl) * (-J) ^ 2 - 2 * (Du + Dl) * (-J) ^ 3 - (Du - Dl) * (-J) ^ 4 = Ps := by
  subst ePs eFl
  ring

/-- The difference R(J) − P(J) of two lines from the same lower state equals (4Bu − 6Du)x − 8Du·x³, which contains neither the band origin nor the constants of the lower level. -/
theorem upper_level_combination_difference (J Bu Bl Du Dl n Fl Ps Rs x : ℝ) (hJ : 0 < J) (hBu : 0 < Bu) (hBl : 0 < Bl)
    (hDu : 0 < Du) (hDl : 0 < Dl) (hn : 0 < n)
    (eFl : Fl = Bl * J * (J + 1) - Dl * (J * (J + 1)) ^ 2)
    (ePs : Ps = n + (Bu * (J - 1) * (J - 1 + 1) - Du * ((J - 1) * (J - 1 + 1)) ^ 2) - Fl)
    (eRs : Rs = n + (Bu * (J + 1) * (J + 1 + 1) - Du * ((J + 1) * (J + 1 + 1)) ^ 2) - Fl)
    (ex : x = J + 1 / 2) :
    Rs - Ps = (4 * Bu - 6 * Du) * x - 8 * Du * x ^ 3 := by
  subst ex eRs ePs eFl
  ring

/-- The apparent rotational constant of the upper level, (R(J) − P(J))/(4x), equals Bu − 2Du(J² + J + 1). -/
theorem apparent_rotational_constant_of_upper_level (J Bu Bl Du Dl n Fl Ps Rs x : ℝ) (hJ : 0 < J) (hBu : 0 < Bu) (hBl : 0 < Bl)
    (hDu : 0 < Du) (hDl : 0 < Dl) (hn : 0 < n)
    (eFl : Fl = Bl * J * (J + 1) - Dl * (J * (J + 1)) ^ 2)
    (ePs : Ps = n + (Bu * (J - 1) * (J - 1 + 1) - Du * ((J - 1) * (J - 1 + 1)) ^ 2) - Fl)
    (eRs : Rs = n + (Bu * (J + 1) * (J + 1 + 1) - Du * ((J + 1) * (J + 1 + 1)) ^ 2) - Fl)
    (ex : x = J + 1 / 2) :
    (Rs - Ps) / (4 * x) = Bu - 2 * Du * (J ^ 2 + J + 1) := by
  subst ex eRs ePs eFl
  field_simp
  ring

/-- The sum R(J−1) + P(J), with R(J−1) written out in term values, equals twice the band origin plus 2(Bu − Bl)J² − 2(Du − Dl)J²(J² + 1). -/
theorem combination_sum_of_r_and_p_lines (J Bu Bl Du Dl n Fl Ps : ℝ) (hJ : 0 < J) (hBu : 0 < Bu) (hBl : 0 < Bl) (hDu : 0 < Du)
    (hDl : 0 < Dl) (hn : 0 < n) (eFl : Fl = Bl * J * (J + 1) - Dl * (J * (J + 1)) ^ 2)
    (ePs : Ps = n + (Bu * (J - 1) * (J - 1 + 1) - Du * ((J - 1) * (J - 1 + 1)) ^ 2) - Fl) :
    n + (Bu * (J - 1 + 1) * (J - 1 + 1 + 1) - Du * ((J - 1 + 1) * (J - 1 + 1 + 1)) ^ 2) - (Bl * (J - 1) * (J - 1 + 1) - Dl * ((J - 1) * (J - 1 + 1)) ^ 2) + Ps = 2 * n + 2 * (Bu - Bl) * J ^ 2 - 2 * (Du - Dl) * J ^ 2 * (J ^ 2 + 1) := by
  subst ePs eFl
  ring

/-- The difference R(J−1) − P(J) of the lines with indices m = J and m = −J, with R(J−1) written out in term values, equals 2(Bu + Bl)J − 4(Du + Dl)J³. -/
theorem separation_of_lines_with_opposite_index (J Bu Bl Du Dl n Fl Ps : ℝ) (hJ : 0 < J) (hBu : 0 < Bu) (hBl : 0 < Bl) (hDu : 0 < Du)
    (hDl : 0 < Dl) (hn : 0 < n) (eFl : Fl = Bl * J * (J + 1) - Dl * (J * (J + 1)) ^ 2)
    (ePs : Ps = n + (Bu * (J - 1) * (J - 1 + 1) - Du * ((J - 1) * (J - 1 + 1)) ^ 2) - Fl) :
    n + (Bu * (J - 1 + 1) * (J - 1 + 1 + 1) - Du * ((J - 1 + 1) * (J - 1 + 1 + 1)) ^ 2) - (Bl * (J - 1) * (J - 1 + 1) - Dl * ((J - 1) * (J - 1 + 1)) ^ 2) - Ps = 2 * (Bu + Bl) * J - 4 * (Du + Dl) * J ^ 3 := by
  subst ePs eFl
  ring

end LinePositionsAndCombinationDifferencesIn
